import Mathlib

/-!
# Photon propagator identities for one-photon exchange between two bound electrons

Two electrons in eigenstates of one Dirac Hamiltonian with a local potential interact by Coulomb repulsion and by exchanging a transverse photon (Coulomb gauge, ħ = c = 1). In the theorems, k > 0 is the photon wave number and om > 0 is the energy ω transferred between the electrons, with k² ≠ ω².

In second-order perturbation theory, the time integral for one photon mode gives two energy denominators, one for each time ordering. The transverse polarisation sum adds to the kernel a term (α₁·k)(α₂·k)/[k²(k² − ω²)], where α₁ and α₂ are the electrons' Dirac matrices, dotted with the wave vector. Between the eigenstates, with total energy conserved, its numerator may be replaced by ω². The instantaneous Coulomb repulsion contributes 1/k². The theorems are two algebraic steps leading from these terms to the Feynman-gauge kernel.
-/

open Real

namespace PhotonPropagatorIdentitiesForOnePhoton

/-- The contributions 1/(−ω − k) and 1/(ω − k) of the two time orderings of a photon mode add up to −2k/(k² − ω²). -/
theorem sum_of_time_ordering_denominators (k om : ℝ) (hk : 0 < k) (hom : 0 < om) (hne : (-om) - k ≠ 0) (hne1 : om - k ≠ 0)
    (hne2 : k ^ 2 - om ^ 2 ≠ 0) :
    1 / ((-om) - k) + 1 / (om - k) = (-2) * k / (k ^ 2 - om ^ 2) := by
  field_simp
  ring

/-- The instantaneous Coulomb term 1/k² and the term ω²/[k²(k² − ω²)] from the polarisation sum add up to 1/(k² − ω²), the propagator factor of the Feynman gauge. -/
theorem coulomb_plus_polarisation_term_eq_feynman_factor (k om : ℝ) (hk : 0 < k) (hom : 0 < om) (hne : k ^ 2 * (k ^ 2 - om ^ 2) ≠ 0)
    (hne1 : k ^ 2 - om ^ 2 ≠ 0) :
    1 / k ^ 2 + om ^ 2 / (k ^ 2 * (k ^ 2 - om ^ 2)) = 1 / (k ^ 2 - om ^ 2) := by
  field_simp
  ring

end PhotonPropagatorIdentitiesForOnePhoton
